import Mathlib

/-!
# The halogen pressure ceiling for a metal free of condensed halide

A metal M reacts with the vapour X₂ to form a condensed halide MXₙ, the only halide considered. Phases are pure and bulk, gases are ideal, and equilibrium is local. The ceiling p* is the highest partial pressure of X₂ at the surface for which the condensed halide has no driving force to form; p° is the standard pressure.

The standard formation free energy of the condensed halide, per mole of MXₙ from X₂ vapour, is −hs + tt·ss, with hs and ss positive and independent of the temperature tt. The gas constant is rr, and n is the number of X atoms per formula unit. The logarithm ln(p*/p°) is expo = bb − aa, where aa = 2·hs/(n·rr·tt) and bb = 2·ss/(n·rr).
-/

open Real

namespace TheHalogenPressureCeilingForA

/-- The derivative of ln(p*/p°) with respect to temperature, at constant hs and ss, is 2·hs/(n·rr·tt²). -/
theorem temperature_derivative_of_log_ceiling (n hs ss rr tt : ℝ) (hn : 0 < n) (hhs : 0 < hs) (hss : 0 < ss) (hrr : 0 < rr)
    (htt : 0 < tt) :
    deriv (fun tt ↦ (-2) * (hs - tt * ss) / (n * rr * tt)) tt = 2 * hs / (n * rr * tt ^ 2) := by
  have hder : HasDerivAt (fun tt ↦ (-2) * (hs - tt * ss) / (n * rr * tt)) _ tt :=
    ((((hasDerivAt_id' _).mul_const ss).const_sub hs).const_mul (-2)).fun_div ((hasDerivAt_id' _).const_mul (n * rr)) (by positivity)
  rw [hder.deriv]
  field_simp
  ring

/-- With bb held fixed, the derivative of p*/p° with respect to aa at aa = 0 is −exp(bb). -/
theorem ceiling_slope_at_zero_enthalpy_term (bb : ℝ) (hbb : 0 < bb) :
    deriv (fun aa ↦ exp (bb - aa)) 0 = -exp bb := by
  have hder : HasDerivAt (fun aa ↦ exp (bb - aa)) _ 0 :=
    ((hasDerivAt_id' _).const_sub bb).exp
  rw [hder.deriv]
  ring

/-- The logarithm ln(p*/p°) equals −aa times (1 − tt·ss/hs), with aa written out as 2·hs/(n·rr·tt). -/
theorem log_ceiling_with_enthalpy_term_factored_out (n hs ss rr tt expo : ℝ) (hn : 0 < n) (hhs : 0 < hs) (hss : 0 < ss) (hrr : 0 < rr)
    (htt : 0 < tt) (eexpo : expo = (-2) * (hs - tt * ss) / (n * rr * tt)) :
    expo = (-2) * hs / (n * rr * tt) * (1 - tt * ss / hs) := by
  subst eexpo
  field_simp

/-- With aa held fixed, the derivative of p*/p° with respect to bb at bb = 0 is exp(−aa). -/
theorem ceiling_slope_at_zero_entropy_term (aa : ℝ) (haa : 0 < aa) :
    deriv (fun bb ↦ exp (bb - aa)) 0 = exp (-aa) := by
  have hder : HasDerivAt (fun bb ↦ exp (bb - aa)) _ 0 :=
    ((hasDerivAt_id' _).sub_const aa).exp
  rw [hder.deriv]
  ring

/-- The logarithm ln(p*/p°) equals bb times (1 − hs/(tt·ss)), with bb written out as 2·ss/(n·rr). -/
theorem log_ceiling_with_entropy_term_factored_out (n hs ss rr tt expo : ℝ) (hn : 0 < n) (hhs : 0 < hs) (hss : 0 < ss) (hrr : 0 < rr)
    (htt : 0 < tt) (eexpo : expo = (-2) * (hs - tt * ss) / (n * rr * tt)) :
    expo = 2 * ss / (n * rr) * (1 - hs / (tt * ss)) := by
  subst eexpo
  field_simp
  ring

end TheHalogenPressureCeilingForA
